import Mathlib

/-!
# Error recursion for the column offset estimate of an image sensor

An image sensor reads dark rows in every frame to estimate the constant offset of each column. A recursive filter forms the new estimate as (1 − a) times the previous estimate plus a times the mean of the current frame's dark readings in that column. Here a is the filter weight, assumed positive, and o is the column offset, which is replaced by 2 * o where the offset is doubled. The error of an estimate is the estimate minus the true offset: dprev is this error for the previous frame's estimate. The noise en is the current dark-row mean minus the true offset.
-/

open Real

namespace ErrorRecursionForTheColumnOffset

/-- The error of the updated offset estimate is (1 − a) times the previous error plus a times the noise of the current dark-row mean. -/
theorem offset_error_recursion (a o dprev en : ℝ) (ha : 0 < a) :
    (1 - a) * (o + dprev) + a * (o + en) - o = (1 - a) * dprev + a * en := by
  ring

/-- For a column with the doubled offset 2 * o, the error of the updated estimate is again (1 − a) times the previous error plus a times the noise of the current dark-row mean. -/
theorem offset_error_recursion_doubled_offset (a o dprev en : ℝ) (ha : 0 < a) :
    (1 - a) * (2 * o + dprev) + a * (2 * o + en) - 2 * o = (1 - a) * dprev + a * en := by
  ring

end ErrorRecursionForTheColumnOffset
